import Mathlib

/-!
# Current crowding in a metal–silicon contact: transmission-line and two-node models

A steady total current Js enters an n⁺ silicon layer of sheet resistance Rs at x = 0. It leaves into an equipotential metal at zero potential through a linear, uniform contact of length Ls, width Ws and specific contact resistivity rho. The number uu = Ls·√(Rs/rho), also written us, is the contact length divided by the transfer length √(rho/Rs).

The transmission-line profiles at position x along the contact are taken as given: the layer current is i(x) = Js·sinh(uu·(1−x/Ls))/sinh(uu), and the layer potential, written Vx, is V(x) = (rho·Js/(Ws·Ls))·uu·cosh(uu·(1−x/Ls))/sinh(uu).

In the two-node model, each half of the contact connects to the metal through a conductance gs, and a resistance r = us²/(4·gs) joins the halves. With s = r·gs, the crowding (front minus back interface current, divided by Js) is η = s/(2+s).
-/

open Real

namespace CurrentCrowdingInAMetalSilicon

/-- For x > 0, the transmission-line profiles satisfy di/dx = −(Ws/rho)·V(x): the current the layer loses per unit length equals the current per unit length crossing the interface into the metal. -/
theorem layer_current_derivative_eq_loss_to_metal (Js Ls Ws rho Rs x uu Vx : ℝ) (hJs : 0 < Js) (hLs : 0 < Ls) (hWs : 0 < Ws)
    (hrho : 0 < rho) (hRs : 0 < Rs) (hx : 0 < x) (euu : uu = Ls * √(Rs / rho))
    (eVx : Vx = rho * Js / (Ws * Ls) * uu * cosh (uu * (1 - x / Ls)) / sinh uu) :
    deriv (fun x ↦ Js * sinh (Ls * √(Rs / rho) * (1 - x / Ls)) / sinh (Ls * √(Rs / rho))) x = (-Ws) / rho * Vx := by
  subst eVx euu
  have hder : HasDerivAt (fun x ↦ Js * sinh (Ls * √(Rs / rho) * (1 - x / Ls)) / sinh (Ls * √(Rs / rho))) _ x :=
    (((((hasDerivAt_id' _).div_const Ls).const_sub 1).const_mul (Ls * √(Rs / rho))).sinh.const_mul Js).div_const (sinh (Ls * √(Rs / rho)))
  rw [hder.deriv]
  field_simp

/-- At the leading edge x = 0, the transmission-line layer current equals the injected current Js. -/
theorem layer_current_at_leading_edge_eq_injected_current (Js Ls rho Rs : ℝ) (hJs : 0 < Js) (hLs : 0 < Ls) (hrho : 0 < rho) (hRs : 0 < Rs) :
    Js * sinh (Ls * √(Rs / rho) * (1 - 0 / Ls)) / sinh (Ls * √(Rs / rho)) = Js := by
  field_simp
  ring

/-- The front resistance V(0)/Js of the transmission line equals (rho/(Ws·Ls))·uu/tanh(uu). -/
theorem front_resistance_eq_rho_over_area_mul_u_coth_u (Js Ls Ws rho Rs uu : ℝ) (hJs : 0 < Js) (hLs : 0 < Ls) (hWs : 0 < Ws) (hrho : 0 < rho)
    (hRs : 0 < Rs) (euu : uu = Ls * √(Rs / rho)) :
    rho * Js / (Ws * Ls) * (Ls * √(Rs / rho)) * cosh (Ls * √(Rs / rho) * (1 - 0 / Ls)) / sinh (Ls * √(Rs / rho)) / Js = rho / (Ws * Ls) * uu / tanh uu := by
  subst euu
  simp only [Real.sinh_eq, Real.cosh_eq, Real.tanh_eq_sinh_div_cosh]
  field_simp
  ring

/-- With s = r·gs and r = us²/(4·gs), the two-node crowding s/(2+s) equals 1 − 1/(1 + us²/8). -/
theorem two_node_crowding_in_terms_of_length_ratio (gs us : ℝ) (hgs : 0 < gs) (hus : 0 < us) :
    us ^ 2 / (4 * gs) * gs / (2 + us ^ 2 / (4 * gs) * gs) = 1 - 1 / (1 + us ^ 2 / 8) := by
  field_simp
  ring

end CurrentCrowdingInAMetalSilicon
